import Mathlib

/-!
# Coupling factor of a symmetric piezoelectric bimorph

A cantilever of length l and width w consists of two identical, equally poled piezoelectric layers, each of thickness t. The centre electrode is at voltage U, the outer ones are grounded; z is the height above the bond. Premises: linear lossless material, quasi-static pure bending with plane sections, axial stress only, and a uniform field in each layer unless Gauss's law is invoked.

Y is Young's modulus at constant field, dd the piezoelectric coefficient d₃₁, ep the permittivity at constant stress, kap the curvature (axial strain kap·z), and q = Y·dd²/ep the material's squared coupling factor k₃₁². Stress-free layers would have capacitance C₀ = 2·w·l·ep/t. The free beam (zero bending moment) has capacitance C_f, the blocked beam (zero curvature) C_b = C₀(1−q). The beam's squared coupling factor is k_eff² = (C_f−C_b)/C_f.
-/

open Real

namespace CouplingFactorOfASymmetricPiezoelectric

/-- At the free curvature kap = 3·dd·U/(2t²), the stress Y(kap·z − dd·U/t) in the upper layer equals (Y·dd·U/t)(3z/(2t) − 1). -/
theorem free_beam_stress_profile (z t Y U dd : ℝ) (hz : 0 < z) (ht : 0 < t) (hY : 0 < Y) (hU : 0 < U) :
    Y * (3 * dd * U / (2 * t ^ 2) * z - dd * U / t) = Y * dd * U / t * (3 * z / (2 * t) - 1) := by
  ring

/-- The free capacitance, written as C₀ plus the mean-stress contribution −w·l·Y·dd²/(2t), equals C₀(1 − q/4). -/
theorem free_capacitance_factored (t w l Y ep dd : ℝ) (ht : 0 < t) (hw : 0 < w) (hl : 0 < l) (hY : 0 < Y) (hep : 0 < ep) :
    2 * w * l * ep / t - w * l * Y * dd ^ 2 / (2 * t) = 2 * w * l * ep / t * (1 - Y * dd ^ 2 / (4 * ep)) := by
  field_simp
  ring

/-- With the transduction coefficient Γ = w·Y·dd·t and the short-circuit rotational stiffness K = 2·w·Y·t³/(3l), the ratio Γ²/K equals (3/4)·q·C₀. -/
theorem transduction_squared_over_stiffness (t w l Y ep dd : ℝ) (ht : 0 < t) (hw : 0 < w) (hl : 0 < l) (hY : 0 < Y) (hep : 0 < ep) :
    (w * Y * dd * t) ^ 2 / (2 * w * Y * t ^ 3 / (3 * l)) = 3 / 4 * (Y * dd ^ 2 / ep) * (2 * w * l * ep / t) := by
  field_simp
  ring

/-- With C_f/C₀ = 1 − q/4 and C_b/C₀ = 1 − q, the squared coupling factor (C_f − C_b)/C_f equals 3q/(4 − q). -/
theorem squared_coupling_factor_uniform_field (q : ℝ) (hq : 0 < q) (hne : 1 - q / 4 ≠ 0) (hne1 : 4 - q ≠ 0) :
    (1 - q / 4 - (1 - q)) / (1 - q / 4) = 3 * q / (4 - q) := by
  field_simp
  ring

/-- For the field E = U/t − Y·dd·kap·(z − t/2)/(ep − Y·dd²) in the upper layer, the electric displacement Y·dd·kap·z + (ep − Y·dd²)E equals (ep − Y·dd²)U/t + Y·dd·kap·t/2. This value is independent of z, as Gauss's law requires. -/
theorem displacement_independent_of_height_for_gauss_field (z t Y ep U dd kap : ℝ) (hz : 0 < z) (ht : 0 < t) (hY : 0 < Y) (hep : 0 < ep)
    (hU : 0 < U) (hne : ep - Y * dd ^ 2 ≠ 0) :
    Y * dd * kap * z + (ep - Y * dd ^ 2) * (U / t - Y * dd * kap * (z - t / 2) / (ep - Y * dd ^ 2)) = (ep - Y * dd ^ 2) * U / t + Y * dd * kap * t / 2 := by
  field_simp
  ring

/-- With the stiffness K multiplied by the Gauss's-law factor 1 + q/(4(1 − q)), the free capacitance C_b + Γ²/K, in units of C₀, equals 4(1 − q)/(4 − 3q). -/
theorem free_capacitance_with_gauss_law (q : ℝ) (hq : 0 < q) (hne : 1 + q / (4 * (1 - q)) ≠ 0) (hne1 : 4 * (1 - q) ≠ 0)
    (hne2 : 4 - 3 * q ≠ 0) :
    1 - q + 3 * q / 4 / (1 + q / (4 * (1 - q))) = 4 * (1 - q) / (4 - 3 * q) := by
  grind

/-- With the Gauss's-law value C_f/C₀ = 4(1 − q)/(4 − 3q) and C_b/C₀ = 1 − q, the squared coupling factor 1 − C_b/C_f equals 3q/4. -/
theorem squared_coupling_factor_with_gauss_law (q : ℝ) (hq : 0 < q) (hne : 4 * (1 - q) / (4 - 3 * q) ≠ 0) (hne1 : 4 - 3 * q ≠ 0) :
    1 - (1 - q) / (4 * (1 - q) / (4 - 3 * q)) = 3 * q / 4 := by
  grind

/-- The uniform-field value k_eff² = 3q/(4 − q), multiplied by 1 − q/4, equals the Gauss's-law value 3q/4. -/
theorem gauss_law_coupling_from_uniform_field_coupling (q : ℝ) (hq : 0 < q) (hne : 4 - q ≠ 0) :
    3 * q / (4 - q) * (1 - q / 4) = 3 * q / 4 := by
  field_simp

/-- The value k_eff² = q, obtained by wrongly taking the free beam to be stress free, is (4 − q)/3 times the uniform-field value 3q/(4 − q). -/
theorem ratio_of_stress_free_to_uniform_field_coupling (q : ℝ) (hq : 0 < q) (hne : 3 * q / (4 - q) ≠ 0) (hne1 : 4 - q ≠ 0) :
    q / (3 * q / (4 - q)) = (4 - q) / 3 := by
  field_simp

/-- For the uniform-field value k_eff² = 3q/(4 − q), the expression 4·k_eff²/(3 + k_eff²) equals the material's squared coupling factor q. -/
theorem material_coupling_from_beam_coupling (q : ℝ) (hq : 0 < q) (hne : 3 + 3 * q / (4 - q) ≠ 0) (hne1 : 4 - q ≠ 0) :
    4 * (3 * q / (4 - q)) / (3 + 3 * q / (4 - q)) = q := by
  field_simp
  ring

end CouplingFactorOfASymmetricPiezoelectric
